import Mathlib

/-!
# Boron clustering in silicon: factorisation of the B₃I rate function and partial fractions of its reciprocal

A uniform boron layer in silicon is annealed at constant temperature and constant self-interstitial supersaturation, with no boron entering or leaving. Each boron atom is either substitutional or bound in a B₃I cluster. Clusters form by one effective reaction, 3 B + I ⇌ B₃I, at a rate proportional to the supersaturation and to the cube of the substitutional boron concentration, and dissolve with mean lifetime τ_d. The symbol f denotes the fraction of the boron that is in clusters. At the supersaturation for which half of the boron is clustered in equilibrium, f evolves in time t according to τ_d·df/dt = 4(1 − f)³ − f. The right side is the rate function: 4(1 − f)³ describes formation and −f dissolution. The theorems are algebraic steps toward integrating this equation by separation of variables.
-/

open Real

namespace BoronClusteringInSiliconFactorisationOf

/-- For a positive clustered fraction f, the rate function 4(1 − f)³ − f equals the product (1 − 2f)(2f² − 5f + 4). -/
theorem rate_function_factorisation (f : ℝ) (hf : 0 < f) :
    4 * (1 - f) ^ 3 - f = (1 - 2 * f) * (2 * f ^ 2 - 5 * f + 4) := by
  ring

/-- For a positive clustered fraction f at which none of the three denominators vanishes, the reciprocal of the rate function, 1/(4(1 − f)³ − f), equals 1/(2(1 − 2f)) − (2 − f)/(2(2f² − 5f + 4)). -/
theorem reciprocal_rate_function_partial_fractions (f : ℝ) (hf : 0 < f) (hne : 4 * (1 - f) ^ 3 - f ≠ 0) (hne1 : 2 * (1 - 2 * f) ≠ 0)
    (hne2 : 2 * (2 * f ^ 2 - 5 * f + 4) ≠ 0) :
    1 / (4 * (1 - f) ^ 3 - f) = 1 / (2 * (1 - 2 * f)) - (2 - f) / (2 * (2 * f ^ 2 - 5 * f + 4)) := by
  grind

end BoronClusteringInSiliconFactorisationOf
